import Mathlib

/-!
# Back-gate coupling of the front threshold in an InGaAs film

A long-channel transistor has a p-type InGaAs film of thickness T and absolute permittivity kap. Alumina layers of absolute permittivity ko and thicknesses d1 and d2 separate it from the front and back gates, respectively. Mobile charge is neglected at front threshold, and the depleted acceptors have the uniform charge density −rho. The potential φ is zero at the front surface (depth x = 0) and p at the back surface (x = T). Poisson's equation gives φ(x) = p·x/T + rho·x·(x − T)/(2·kap).

By Gauss's law at both surfaces, the derivative of the front threshold voltage with respect to the back-gate voltage is −gth, with the coupling gth = (d1/ko)/(T/kap + d2/ko). The film's share of the dielectric distance from back gate to front surface is fth = (T/kap)/(T/kap + d2/ko).
-/

open Real

namespace BackGateCouplingOfTheFront

/-- For p > 0, the electric displacement −kap·φ′(0) of the parabolic potential at the front surface equals −kap·p/T plus rho·T/2, half the magnitude of the acceptor charge per area. -/
theorem displacement_at_front_surface (T kap rho p : ℝ) (hT : 0 < T) (hkap : 0 < kap) (hrho : 0 < rho) (hp : 0 < p) :
    (-kap) * deriv (fun x ↦ p * x / T + rho * x * (x - T) / (2 * kap)) 0 = (-kap) * p / T + rho * T / 2 := by
  have hder : HasDerivAt (fun x ↦ p * x / T + rho * x * (x - T) / (2 * kap)) _ 0 :=
    (((hasDerivAt_id' _).const_mul p).div_const T).fun_add ((((hasDerivAt_id' _).const_mul rho).fun_mul ((hasDerivAt_id' _).sub_const T)).div_const (2 * kap))
  rw [hder.deriv]
  field_simp
  ring

/-- For p > 0, the negative of the electric displacement of the parabolic potential at the back surface, kap·φ′(T), equals kap·p/T plus rho·T/2, half the magnitude of the acceptor charge per area. -/
theorem negative_displacement_at_back_surface (T kap rho p : ℝ) (hT : 0 < T) (hkap : 0 < kap) (hrho : 0 < rho) (hp : 0 < p) :
    kap * deriv (fun x ↦ p * x / T + rho * x * (x - T) / (2 * kap)) T = kap * p / T + rho * T / 2 := by
  have hder : HasDerivAt (fun x ↦ p * x / T + rho * x * (x - T) / (2 * kap)) _ T :=
    (((hasDerivAt_id' _).const_mul p).div_const T).fun_add ((((hasDerivAt_id' _).const_mul rho).fun_mul ((hasDerivAt_id' _).sub_const T)).div_const (2 * kap))
  rw [hder.deriv]
  field_simp
  ring

/-- With the capacitances per area Cs = kap/T, C1 = ko/d1 and C2 = ko/d2, the ratio Cs·C2/(C1·(Cs + C2)) equals the coupling gth written in terms of thicknesses. -/
theorem coupling_capacitance_form_eq_thickness_form (T kap d1 d2 ko gth : ℝ) (hT : 0 < T) (hkap : 0 < kap) (hd1 : 0 < d1) (hd2 : 0 < d2)
    (hko : 0 < ko) (egth : gth = d1 / ko / (T / kap + d2 / ko)) :
    kap / T * (ko / d2) / (ko / d1 * (kap / T + ko / d2)) = gth := by
  subst egth
  field_simp
  ring

/-- The logarithmic derivative of the coupling with respect to the front alumina thickness, (d1/gth)·∂gth/∂d1, equals 1. -/
theorem coupling_sensitivity_to_front_alumina_thickness (T kap d1 d2 ko gth : ℝ) (hT : 0 < T) (hkap : 0 < kap) (hd1 : 0 < d1) (hd2 : 0 < d2)
    (hko : 0 < ko) (egth : gth = d1 / ko / (T / kap + d2 / ko)) :
    d1 * deriv (fun d1 ↦ d1 / ko / (T / kap + d2 / ko)) d1 / gth = 1 := by
  subst egth
  have hder : HasDerivAt (fun d1 ↦ d1 / ko / (T / kap + d2 / ko)) _ d1 :=
    ((hasDerivAt_id' _).div_const ko).div_const (T / kap + d2 / ko)
  rw [hder.deriv]
  field_simp

/-- The logarithmic derivative of the coupling with respect to the film thickness, (T/gth)·∂gth/∂T, equals −fth. -/
theorem coupling_sensitivity_to_film_thickness (T kap d1 d2 ko fth gth : ℝ) (hT : 0 < T) (hkap : 0 < kap) (hd1 : 0 < d1) (hd2 : 0 < d2)
    (hko : 0 < ko) (efth : fth = T / kap / (T / kap + d2 / ko))
    (egth : gth = d1 / ko / (T / kap + d2 / ko)) :
    T * deriv (fun T ↦ d1 / ko / (T / kap + d2 / ko)) T / gth = -fth := by
  subst egth efth
  have hder : HasDerivAt (fun T ↦ d1 / ko / (T / kap + d2 / ko)) _ T :=
    (hasDerivAt_const _ (d1 / ko)).fun_div (((hasDerivAt_id' _).div_const kap).add_const (d2 / ko)) (by positivity)
  rw [hder.deriv]
  field_simp
  ring

/-- The logarithmic derivative of the coupling with respect to the back alumina thickness, (d2/gth)·∂gth/∂d2, equals −(1 − fth). -/
theorem coupling_sensitivity_to_back_alumina_thickness (T kap d1 d2 ko fth gth : ℝ) (hT : 0 < T) (hkap : 0 < kap) (hd1 : 0 < d1) (hd2 : 0 < d2)
    (hko : 0 < ko) (efth : fth = T / kap / (T / kap + d2 / ko))
    (egth : gth = d1 / ko / (T / kap + d2 / ko)) :
    d2 * deriv (fun d2 ↦ d1 / ko / (T / kap + d2 / ko)) d2 / gth = -(1 - fth) := by
  subst egth efth
  have hder : HasDerivAt (fun d2 ↦ d1 / ko / (T / kap + d2 / ko)) _ d2 :=
    (hasDerivAt_const _ (d1 / ko)).fun_div (((hasDerivAt_id' _).div_const ko).const_add (T / kap)) (by positivity)
  rw [hder.deriv]
  field_simp
  ring

end BackGateCouplingOfTheFront
